import Mathlib

/-!
# Polarised Compton scattering and the Gerasimov–Drell–Hearn integral of the electron

A photon of helicity +1 and energy ν scatters at tree level off an electron of mass M at rest, with Pauli coupling κ₀ (ħ = c = 1). Here x = ν/M, z is the cosine of the scattering angle, and rho = 1/(1 + x(1 − z)) is the ratio of final to initial photon energy.

Take ¼|amplitude|², summed over final electron spin, for initial spins parallel minus antiparallel. Through first order in κ₀ this is wp0 + κ₀·wp1 for outgoing helicity +1 and wm0 + κ₀·wm1 for −1; these coefficients' expressions are assumed. W0 and W1 enter the cross-section difference Δσ = I₀∫dz rho²(W0 + κ₀·W1), where I₀ = 2πα²/M² and α is the fine-structure constant.

The Gerasimov–Drell–Hearn integral is ∫Δσ dx/x. For κ₀ = 0 and large x, Δσ/I₀ ≈ −(log(2x) − 5/2)/x is taken as given; log is the natural logarithm.
-/

open Real

namespace PolarisedComptonScatteringAndTheGerasimov

/-- At zeroth order in κ₀, the spin differences for the two outgoing photon helicities add up to W0 = −x·z(1 − z)(1 + rho). -/
theorem helicity_sum_without_pauli_coupling (x z rho W0 wm0 wp0 : ℝ) (hx : 0 < x) (hne : 1 + x * (1 - z) ≠ 0)
    (erho : rho = 1 / (1 + x * (1 - z))) (eW0 : W0 = (-x) * z * (1 - z) * (1 + rho))
    (ewm0 : wm0 = x * (1 - z) ^ 2 * (1 - rho * z) / 2)
    (ewp0 : wp0 = (-x) * (1 - z ^ 2) * (1 + rho * z) / 2) :
    wp0 + wm0 = W0 := by
  subst ewp0 ewm0 eW0 erho
  ring

/-- The coefficients of κ₀ in the spin differences for the two outgoing photon helicities add up to W1 = x(1 − z)[rho·(1 − z) − 2z]. -/
theorem helicity_sum_linear_in_pauli_coupling (x z rho W1 wm1 wp1 : ℝ) (hx : 0 < x) (hne : 1 + x * (1 - z) ≠ 0)
    (erho : rho = 1 / (1 + x * (1 - z))) (eW1 : W1 = x * (1 - z) * (rho * (1 - z) - 2 * z))
    (ewm1 : wm1 = x * (1 - z) ^ 2 * (2 + rho * (1 - z)) / 2)
    (ewp1 : wp1 = (-x) * (1 - z ^ 2) * (2 - rho * (1 - z)) / 2) :
    wp1 + wm1 = W1 := by
  subst ewp1 ewm1 eW1 erho
  ring

/-- For x > 0, the derivative of (log(2x) − 3/2)/x with respect to x is −(log(2x) − 5/2)/x², the high-energy form of the Gerasimov–Drell–Hearn integrand Δσ/(I₀x) at κ₀ = 0. -/
theorem antiderivative_of_high_energy_gdh_integrand (x : ℝ) (hx : 0 < x) :
    deriv (fun x ↦ (log (2 * x) - 3 / 2) / x) x = (-(log (2 * x) - 5 / 2)) / x ^ 2 := by
  have hder : HasDerivAt (fun x ↦ (log (2 * x) - 3 / 2) / x) _ x :=
    ((((hasDerivAt_id' _).const_mul 2).log (by positivity)).sub_const (3 / 2)).fun_div (hasDerivAt_id' _) (by positivity)
  rw [hder.deriv]
  field_simp
  ring

end PolarisedComptonScatteringAndTheGerasimov
